import Mathlib

/-!
# Outer flow of the liquid sheet under an impacting drop

A drop strikes a flat wall, and a sheet of liquid runs out along the wall from a circle, the root of the sheet. At time t after contact, the root radius is assumed to be a(t) = √(mt), with m a positive constant. The flow feeding the sheet is taken as steady and inviscid in the root's frame, and the incoming liquid's speed over the wall is neglected, so liquid leaves the root at speed 2·da/dt over the wall. Outside the viscous wall layer, each element is assumed to keep its radial speed. This gives the outer radial velocity u = r/t.

In the theorems, xt is the time t since contact, xe is the time tₑ after contact at which an element leaves the root, xm is the coefficient m in a² = mt, and xr is the distance r from the axis. All are positive.
-/

open Real

namespace OuterFlowOfTheLiquidSheet

/-- An element that leaves the root radius a(tₑ) = √(m·tₑ) at time tₑ and moves at the constant speed 2·a′(tₑ), twice the root's speed at launch, is at radius a(tₑ)·t/tₑ at time t. -/
theorem sheet_element_radius_proportional_to_time (xt xe xm : ℝ) (hxt : 0 < xt) (hxe : 0 < xe) (hxm : 0 < xm) :
    √(xm * xe) + 2 * deriv (fun xe ↦ √(xm * xe)) xe * (xt - xe) = √(xm * xe) * xt / xe := by
  have hder : HasDerivAt (fun xe ↦ √(xm * xe)) _ xe :=
    ((hasDerivAt_id' _).const_mul xm).sqrt (by positivity)
  rw [hder.deriv]
  field_simp
  rw [Real.sq_sqrt (by positivity)]
  ring

/-- The outer velocity u = r/t satisfies ∂u/∂t = −u·∂u/∂r, so its radial acceleration following the liquid is zero. -/
theorem outer_flow_has_zero_radial_acceleration (xr xt : ℝ) (hxr : 0 < xr) (hxt : 0 < xt) :
    deriv (fun xt ↦ xr / xt) xt = (-(xr / xt)) * deriv (fun xr ↦ xr / xt) xr := by
  have hder1 : HasDerivAt (fun xt ↦ xr / xt) _ xt :=
    (hasDerivAt_const _ xr).fun_div (hasDerivAt_id' _) (by positivity)
  have hder2 : HasDerivAt (fun xr ↦ xr / xt) _ xr :=
    (hasDerivAt_id' _).div_const xt
  rw [hder1.deriv, hder2.deriv]
  ring

end OuterFlowOfTheLiquidSheet
